import Mathlib

/-!
# Resistance under the floor of a deep-trench MOSFET

In an n-channel silicon trench MOSFET that is switched on, electrons enter the accumulation layer under the trench floor at both bottom corners and flow down through a thin drift slab to the drain. The drain is an equipotential, the slab conducts only vertically, and the layer's sheet resistance is uniform. By symmetry, one half of the floor is treated, with x the distance from its corner and L the half-width of the floor. a is the sheet resistance divided by the device width W along the trench, and r is the slab's resistivity times its thickness, divided by W. The voltage between layer and drain has magnitude V(x) = V0·cosh((L − x)/√(r/a))/cosh(L/√(r/a)), with V0 its value at the corner. The layer current has magnitude −V′(x)/a. lam is the transfer length √(r/a).
-/

open Real

namespace ResistanceUnderTheFloorOfA

/-- For the given voltage profile, the current in the accumulation layer is zero at the middle of the trench floor, x = L. -/
theorem layer_current_zero_at_floor_middle (L a r V0 : ℝ) (hL : 0 < L) (ha : 0 < a) (hr : 0 < r) (hV0 : 0 < V0) :
    (-deriv (fun x ↦ V0 * cosh ((L - x) / √(r / a)) / cosh (L / √(r / a))) L) / a = 0 := by
  have hder : HasDerivAt (fun x ↦ V0 * cosh ((L - x) / √(r / a)) / cosh (L / √(r / a))) _ L :=
    ((((hasDerivAt_id' _).const_sub L).div_const (√(r / a))).cosh.const_mul V0).div_const (cosh (L / √(r / a)))
  rw [hder.deriv]
  norm_num

/-- For the given voltage profile, if the layer current at the corner is nonzero, the voltage there divided by this current is a·lam·coth(L/lam). This is the resistance of one half of the floor from corner to drain. -/
theorem corner_to_drain_resistance_eq_coth (L a r V0 lam : ℝ) (hL : 0 < L) (ha : 0 < a) (hr : 0 < r) (hV0 : 0 < V0)
    (hne : (-deriv (fun x ↦ V0 * cosh ((L - x) / √(r / a)) / cosh (L / √(r / a))) 0) / a ≠ 0)
    (elam : lam = √(r / a)) :
    V0 * cosh ((L - 0) / √(r / a)) / cosh (L / √(r / a)) / ((-deriv (fun x ↦ V0 * cosh ((L - x) / √(r / a)) / cosh (L / √(r / a))) 0) / a) = a * lam / tanh (L / lam) := by
  subst elam
  have hder : HasDerivAt (fun x ↦ V0 * cosh ((L - x) / √(r / a)) / cosh (L / √(r / a))) _ 0 :=
    ((((hasDerivAt_id' _).const_sub L).div_const (√(r / a))).cosh.const_mul V0).div_const (cosh (L / √(r / a)))
  rw [hder.deriv]
  simp only [Real.sinh_eq, Real.cosh_eq, Real.tanh_eq_sinh_div_cosh]
  field_simp
  ring

end ResistanceUnderTheFloorOfA
